import Mathlib

/-!
# Body factor and threshold of a DRAM access transistor under changes of body bias and doping

A long planar n-channel transistor has uniform acceptor density N and is treated in the depletion approximation. The thermal voltage kT/q is uth, and the body is held at −vsb. For a reference density N₀ and intrinsic density nᵢ, xsy = ln(N/N₀) and p0 = ln(N₀/nᵢ). The body-effect coefficient is gamsy = g0·exp(xsy/2), with value g0 at N₀. The quantities uth, vsb, xsy, p0 and g0 are positive.

The Fermi potential is phisy = uth·(p0 + xsy). At zero source potential, the band bending at threshold is psisy = 2·phisy + vsb, and vtsy = phisy + gamsy·√psisy is the nominal threshold minus the constant work-function difference (in volts) between gate and intrinsic semiconductor. The body factor is nsy = 1 + gamsy/(2√psisy). The differentiation variable vsrc is the source potential in derivatives taken at 0, and the band bending in derivatives taken at psisy.
-/

open Real

namespace BodyFactorAndThresholdOfA

/-- Up to a constant, the gate voltage at threshold is vsrc + gamsy·√(psisy + vsrc), where vsrc is the source potential. Its slope at zero source potential equals the body factor. -/
theorem body_factor_eq_slope_of_threshold_gate_voltage_in_source_potential (uth p0 xsy g0 vsb gamsy phisy psisy nsy : ℝ) (huth : 0 < uth) (hp0 : 0 < p0)
    (hxsy : 0 < xsy) (hg0 : 0 < g0) (hvsb : 0 < vsb) (egamsy : gamsy = g0 * exp (xsy / 2))
    (ephisy : phisy = uth * (p0 + xsy)) (epsisy : psisy = 2 * phisy + vsb)
    (ensy : nsy = 1 + gamsy / (2 * √psisy)) :
    deriv (fun vsrc ↦ vsrc + g0 * exp (xsy / 2) * √(2 * (uth * (p0 + xsy)) + vsb + vsrc)) 0 = nsy := by
  subst ensy epsisy ephisy egamsy
  have hder : HasDerivAt (fun vsrc ↦ vsrc + g0 * exp (xsy / 2) * √(2 * (uth * (p0 + xsy)) + vsb + vsrc)) _ 0 :=
    (hasDerivAt_id' _).fun_add ((((hasDerivAt_id' _).const_add (2 * (uth * (p0 + xsy)) + vsb)).sqrt (by positivity)).const_mul (g0 * exp (xsy / 2)))
  rw [hder.deriv]
  ring

/-- The nominal threshold minus the work-function difference equals the Fermi potential plus the depletion-charge term 2·psisy·(nsy − 1). -/
theorem nominal_threshold_in_terms_of_body_factor (uth p0 xsy g0 vsb gamsy phisy psisy nsy vtsy : ℝ) (huth : 0 < uth) (hp0 : 0 < p0)
    (hxsy : 0 < xsy) (hg0 : 0 < g0) (hvsb : 0 < vsb) (egamsy : gamsy = g0 * exp (xsy / 2))
    (ephisy : phisy = uth * (p0 + xsy)) (epsisy : psisy = 2 * phisy + vsb)
    (ensy : nsy = 1 + gamsy / (2 * √psisy)) (evtsy : vtsy = phisy + gamsy * √psisy) :
    vtsy = phisy + 2 * psisy * (nsy - 1) := by
  subst evtsy ensy epsisy ephisy egamsy
  grind

/-- Up to a constant, the gate voltage is the band bending vsrc plus the oxide voltage gamsy·√vsrc. Its slope at the threshold band bending psisy equals the body factor. -/
theorem body_factor_eq_slope_of_gate_voltage_in_band_bending (uth p0 xsy g0 vsb gamsy phisy psisy nsy : ℝ) (huth : 0 < uth) (hp0 : 0 < p0)
    (hxsy : 0 < xsy) (hg0 : 0 < g0) (hvsb : 0 < vsb) (egamsy : gamsy = g0 * exp (xsy / 2))
    (ephisy : phisy = uth * (p0 + xsy)) (epsisy : psisy = 2 * phisy + vsb)
    (ensy : nsy = 1 + gamsy / (2 * √psisy)) :
    deriv (fun vsrc ↦ vsrc + g0 * exp (xsy / 2) * √vsrc) psisy = nsy := by
  subst ensy epsisy ephisy egamsy
  have hder : HasDerivAt (fun vsrc ↦ vsrc + g0 * exp (xsy / 2) * √vsrc) _ (2 * (uth * (p0 + xsy)) + vsb) :=
    (hasDerivAt_id' _).fun_add (((hasDerivAt_id' _).sqrt (by positivity)).const_mul (g0 * exp (xsy / 2)))
  rw [hder.deriv]
  ring

/-- At fixed doping, the derivative of the nominal threshold with respect to the body bias vsb is nsy − 1. -/
theorem deriv_threshold_wrt_body_bias (uth p0 xsy g0 vsb gamsy phisy psisy nsy : ℝ) (huth : 0 < uth) (hp0 : 0 < p0)
    (hxsy : 0 < xsy) (hg0 : 0 < g0) (hvsb : 0 < vsb) (egamsy : gamsy = g0 * exp (xsy / 2))
    (ephisy : phisy = uth * (p0 + xsy)) (epsisy : psisy = 2 * phisy + vsb)
    (ensy : nsy = 1 + gamsy / (2 * √psisy)) :
    deriv (fun vsb ↦ uth * (p0 + xsy) + g0 * exp (xsy / 2) * √(2 * (uth * (p0 + xsy)) + vsb)) vsb = nsy - 1 := by
  subst ensy epsisy ephisy egamsy
  have hder : HasDerivAt (fun vsb ↦ uth * (p0 + xsy) + g0 * exp (xsy / 2) * √(2 * (uth * (p0 + xsy)) + vsb)) _ vsb :=
    ((((hasDerivAt_id' _).const_add (2 * (uth * (p0 + xsy)))).sqrt (by positivity)).const_mul (g0 * exp (xsy / 2))).const_add (uth * (p0 + xsy))
  rw [hder.deriv]
  ring

/-- The derivative of the body factor divided by the derivative of the nominal threshold, both with respect to the body bias vsb, is −1/(2·psisy). The threshold derivative is assumed to be nonzero. -/
theorem body_factor_change_per_threshold_change_under_body_bias (uth p0 xsy g0 vsb phisy psisy : ℝ) (huth : 0 < uth) (hp0 : 0 < p0) (hxsy : 0 < xsy)
    (hg0 : 0 < g0) (hvsb : 0 < vsb)
    (hne : deriv (fun vsb ↦ uth * (p0 + xsy) + g0 * exp (xsy / 2) * √(2 * (uth * (p0 + xsy)) + vsb)) vsb ≠ 0)
    (ephisy : phisy = uth * (p0 + xsy)) (epsisy : psisy = 2 * phisy + vsb) :
    deriv (fun vsb ↦ 1 + g0 * exp (xsy / 2) / (2 * √(2 * (uth * (p0 + xsy)) + vsb))) vsb / deriv (fun vsb ↦ uth * (p0 + xsy) + g0 * exp (xsy / 2) * √(2 * (uth * (p0 + xsy)) + vsb)) vsb = (-1) / (2 * psisy) := by
  subst epsisy ephisy
  have hder1 : HasDerivAt (fun vsb ↦ 1 + g0 * exp (xsy / 2) / (2 * √(2 * (uth * (p0 + xsy)) + vsb))) _ vsb :=
    ((hasDerivAt_const _ (g0 * exp (xsy / 2))).fun_div ((((hasDerivAt_id' _).const_add (2 * (uth * (p0 + xsy)))).sqrt (by positivity)).const_mul 2) (by positivity)).const_add 1
  have hder2 : HasDerivAt (fun vsb ↦ uth * (p0 + xsy) + g0 * exp (xsy / 2) * √(2 * (uth * (p0 + xsy)) + vsb)) _ vsb :=
    ((((hasDerivAt_id' _).const_add (2 * (uth * (p0 + xsy)))).sqrt (by positivity)).const_mul (g0 * exp (xsy / 2))).const_add (uth * (p0 + xsy))
  rw [hder1.deriv, hder2.deriv]
  field_simp
  rw [Real.sq_sqrt (by positivity)]
  ring

/-- At fixed body bias, the derivative of the body factor with respect to the logarithmic doping xsy is (nsy − 1)·(1/2 − uth/psisy). -/
theorem deriv_body_factor_wrt_log_doping (uth p0 xsy g0 vsb gamsy phisy psisy nsy : ℝ) (huth : 0 < uth) (hp0 : 0 < p0)
    (hxsy : 0 < xsy) (hg0 : 0 < g0) (hvsb : 0 < vsb) (egamsy : gamsy = g0 * exp (xsy / 2))
    (ephisy : phisy = uth * (p0 + xsy)) (epsisy : psisy = 2 * phisy + vsb)
    (ensy : nsy = 1 + gamsy / (2 * √psisy)) :
    deriv (fun xsy ↦ 1 + g0 * exp (xsy / 2) / (2 * √(2 * (uth * (p0 + xsy)) + vsb))) xsy = (nsy - 1) * (1 / 2 - uth / psisy) := by
  subst ensy epsisy ephisy egamsy
  have hder : HasDerivAt (fun xsy ↦ 1 + g0 * exp (xsy / 2) / (2 * √(2 * (uth * (p0 + xsy)) + vsb))) _ xsy :=
    ((((hasDerivAt_id' _).div_const 2).exp.const_mul g0).fun_div (((((((hasDerivAt_id' _).const_add p0).const_mul uth).const_mul 2).add_const vsb).sqrt (by positivity)).const_mul 2) (by positivity)).const_add 1
  rw [hder.deriv]
  field_simp
  rw [Real.sq_sqrt (by positivity)]
  ring

/-- At fixed body bias, the derivative of the nominal threshold with respect to the logarithmic doping xsy is uth + (nsy − 1)·(psisy + 2·uth). -/
theorem deriv_threshold_wrt_log_doping (uth p0 xsy g0 vsb gamsy phisy psisy nsy : ℝ) (huth : 0 < uth) (hp0 : 0 < p0)
    (hxsy : 0 < xsy) (hg0 : 0 < g0) (hvsb : 0 < vsb) (egamsy : gamsy = g0 * exp (xsy / 2))
    (ephisy : phisy = uth * (p0 + xsy)) (epsisy : psisy = 2 * phisy + vsb)
    (ensy : nsy = 1 + gamsy / (2 * √psisy)) :
    deriv (fun xsy ↦ uth * (p0 + xsy) + g0 * exp (xsy / 2) * √(2 * (uth * (p0 + xsy)) + vsb)) xsy = uth + (nsy - 1) * (psisy + 2 * uth) := by
  subst ensy epsisy ephisy egamsy
  have hder : HasDerivAt (fun xsy ↦ uth * (p0 + xsy) + g0 * exp (xsy / 2) * √(2 * (uth * (p0 + xsy)) + vsb)) _ xsy :=
    (((hasDerivAt_id' _).const_add p0).const_mul uth).fun_add ((((hasDerivAt_id' _).div_const 2).exp.const_mul g0).fun_mul ((((((hasDerivAt_id' _).const_add p0).const_mul uth).const_mul 2).add_const vsb).sqrt (by positivity)))
  rw [hder.deriv]
  field_simp
  rw [Real.sq_sqrt (by positivity)]
  ring

end BodyFactorAndThresholdOfA
